import Mathlib

/-!
# Current ratio around an off-centre wire in a cylindrical anode

A cylindrical cathode of radius a stands inside a tubular anode of inner radius bb, with parallel axes a distance d apart. The electrolyte between them has uniform conductivity and carries a steady current. The solution next to each electrode is at a single potential, and the flat end walls are insulating.

In the cross-section, th is the polar angle about the cathode axis, measured from the direction that points from the anode axis to the cathode axis. Two points P and Q lie in the direction th = 0, at distances ss and a²/ss from the cathode axis, so they are inverse to each other in the cathode circle. The current ratio is the current density at the cathode point nearest the anode divided by that at the farthest point. For this cell it is (bb² − (a − d)²)/(bb² − (a + d)²).
-/

open Real

namespace CurrentRatioAroundAnOffCentre

/-- For a point on the cathode circle at angle th, the squared distance to Q is a²/ss² times the squared distance to P, with both squared distances written by the law of cosines. -/
theorem sq_dist_to_inverse_point_eq_mul_sq_dist (a ss th : ℝ) (ha : 0 < a) (hss : 0 < ss) :
    a ^ 2 + (a ^ 2 / ss) ^ 2 - 2 * a * (a ^ 2 / ss) * cos th = a ^ 2 / ss ^ 2 * (ss ^ 2 + a ^ 2 - 2 * a * ss * cos th) := by
  field_simp

/-- The derivative of the current ratio with respect to the axis distance d, taken at d = 0, is 4a/(bb² − a²). -/
theorem deriv_current_ratio_at_zero_displacement (a bb : ℝ) (ha : 0 < a) (hbb : 0 < bb) (hne : bb ^ 2 - (a + 0) ^ 2 ≠ 0)
    (hne1 : bb ^ 2 - a ^ 2 ≠ 0) :
    deriv (fun d ↦ (bb ^ 2 - (a - d) ^ 2) / (bb ^ 2 - (a + d) ^ 2)) 0 = 4 * a / (bb ^ 2 - a ^ 2) := by
  have hder : HasDerivAt (fun d ↦ (bb ^ 2 - (a - d) ^ 2) / (bb ^ 2 - (a + d) ^ 2)) _ 0 :=
    ((((hasDerivAt_id' _).const_sub a).fun_pow 2).const_sub (bb ^ 2)).fun_div ((((hasDerivAt_id' _).const_add a).fun_pow 2).const_sub (bb ^ 2)) (by positivity)
  rw [hder.deriv]
  field_simp
  ring

end CurrentRatioAroundAnOffCentre
